import Mathlib

/-!
# Dopant diffusion during a flash anneal: temperature scale, change of variable and apparent activation energy

A square flash heats the surface of a wafer (a half-space with constant thermal properties and no heat losses) from the absolute preheat temperature Tb to the peak Tq. A dopant at the surface has Arrhenius diffusivity D ∝ exp(−En/(kk·T)), with activation energy En and Boltzmann's constant kk. Define w = kk·Tq²/(En·(Tq − Tb)) and d = kk·Tq/En, so d/w = (Tq − Tb)/Tq. At the fractional shortfall x = (Tq − T)/(Tq − Tb), the diffusivity relative to its peak value is exp(−y), where y = x/(w·(1 − (d/w)·x)) serves as the variable for integrating D over the temperature history. To leading order in small w, at fixed pulse length, the increase in mean square dopant depth is proportional to Tq²·exp(−En/(kk·Tq))/(Tq − Tb); this form is taken as given.
-/

open Real

namespace DopantDiffusionDuringAFlashAnneal

/-- The derivative of the Arrhenius exponent −En/(kk·Tq) with respect to the temperature Tq is the reciprocal of the temperature scale kk·Tq²/En. -/
theorem arrhenius_exponent_deriv_eq_inverse_temperature_scale (Tq En kk : ℝ) (hTq : 0 < Tq) (hEn : 0 < En) (hkk : 0 < kk) :
    deriv (fun Tq ↦ (-En) / (kk * Tq)) Tq = 1 / (kk * Tq ^ 2 / En) := by
  have hder : HasDerivAt (fun Tq ↦ (-En) / (kk * Tq)) _ Tq :=
    (hasDerivAt_const _ (-En)).fun_div ((hasDerivAt_id' _).const_mul kk) (by positivity)
  rw [hder.deriv]
  field_simp
  ring

/-- For positive y, w and d, inserting the shortfall x = w·y/(1 + d·y) into x/(w·(1 − d·x/w)), the negative of the exponent of the relative diffusivity, gives y, provided the denominator is nonzero. -/
theorem shortfall_substitution_inverts_rate_exponent (y w d : ℝ) (hy : 0 < y) (hw : 0 < w) (hd : 0 < d)
    (hne : w * (1 - d * (w * y / (1 + d * y)) / w) ≠ 0) :
    w * y / (1 + d * y) / (w * (1 - d * (w * y / (1 + d * y)) / w)) = y := by
  field_simp
  ring

/-- For positive y, w and d, the shortfall x = w·y/(1 + d·y) has the derivative dx/dy = w/(1 + d·y)². -/
theorem shortfall_substitution_deriv (y w d : ℝ) (hy : 0 < y) (hw : 0 < w) (hd : 0 < d) :
    deriv (fun y ↦ w * y / (1 + d * y)) y = w / (1 + d * y) ^ 2 := by
  have hder : HasDerivAt (fun y ↦ w * y / (1 + d * y)) _ y :=
    ((hasDerivAt_id' _).const_mul w).fun_div (((hasDerivAt_id' _).const_mul d).const_add 1) (by positivity)
  rw [hder.deriv]
  ring

/-- For the leading-order form Tq²·exp(−En/(kk·Tq))/(Tq − Tb) with Tq ≠ Tb, the apparent activation energy, kk·Tq² times the logarithmic derivative with respect to Tq at fixed preheat Tb, equals En·(1 + 2·kk·Tq/En − kk·Tq²/(En·(Tq − Tb))), that is, En·(1 + 2d − w). -/
theorem apparent_activation_energy_of_leading_order_spread (Tq Tb En kk : ℝ) (hTq : 0 < Tq) (hTb : 0 < Tb) (hEn : 0 < En) (hkk : 0 < kk)
    (hne : Tq ^ 2 * exp ((-En) / (kk * Tq)) / (Tq - Tb) ≠ 0) (hne1 : Tq - Tb ≠ 0)
    (hne2 : En * (Tq - Tb) ≠ 0) :
    kk * Tq ^ 2 * deriv (fun Tq ↦ Tq ^ 2 * exp ((-En) / (kk * Tq)) / (Tq - Tb)) Tq / (Tq ^ 2 * exp ((-En) / (kk * Tq)) / (Tq - Tb)) = En * (1 + 2 * kk * Tq / En - kk * Tq ^ 2 / (En * (Tq - Tb))) := by
  have hder : HasDerivAt (fun Tq ↦ Tq ^ 2 * exp ((-En) / (kk * Tq)) / (Tq - Tb)) _ Tq :=
    (((hasDerivAt_id' _).fun_pow 2).fun_mul ((hasDerivAt_const _ (-En)).fun_div ((hasDerivAt_id' _).const_mul kk) (by positivity)).exp).fun_div ((hasDerivAt_id' _).sub_const Tb) hne1
  rw [hder.deriv]
  field_simp
  ring

end DopantDiffusionDuringAFlashAnneal
